import Mathlib

/-!
# Crosstalk of two coupled RC wires: boundary conditions of the modes and initial voltages

Two identical RC wires of length L and resistance R_w, open at the far end, are each driven through a resistance R_d. The aggressor's source steps to V₀; the victim's stays at zero. Each wire has ground capacitance C_g, and C_c couples them. The even and odd modes decouple, with capacitances C_m equal to C_g and C_g+2C_c.

In the first two theorems, xi = x/L is the relative distance from the driver, b = R_d/R_w, and th = √(s·R_w·C_m), with positive Laplace variable s. The mode profile cosh(th·(1−xi))/(cosh(th)+b·th·sinh(th)) is a mode's Laplace-transformed voltage divided by that of its source.

In the last two, a = C_g, b = C_c, and Rr = R_d+R_w/2. Approximating each mode's far-end transfer function by one pole gives time constants τ = Rr·a and kτ, where k = 1+2b/a. Time t is set to 0.
-/

open Real

namespace CrosstalkOfTwoCoupledRcWires

/-- At the driven end, xi = 0, the mode profile minus b times its derivative with respect to xi equals 1. That is, the line voltage plus the drop across the driver resistance equals the source voltage. -/
theorem mode_profile_satisfies_driver_condition (b th : ℝ) (hb : 0 < b) (hth : 0 < th) :
    cosh (th * (1 - 0)) / (cosh th + b * th * sinh th) - b * deriv (fun xi ↦ cosh (th * (1 - xi)) / (cosh th + b * th * sinh th)) 0 = 1 := by
  have hder : HasDerivAt (fun xi ↦ cosh (th * (1 - xi)) / (cosh th + b * th * sinh th)) _ 0 :=
    (((hasDerivAt_id' _).const_sub 1).const_mul th).cosh.div_const (cosh th + b * th * sinh th)
  rw [hder.deriv]
  field_simp
  ring

/-- The derivative of the mode profile with respect to xi vanishes at xi = 1, which is the condition that no current leaves the open end. -/
theorem mode_profile_has_zero_slope_at_far_end (b th : ℝ) (hb : 0 < b) (hth : 0 < th) :
    deriv (fun xi ↦ cosh (th * (1 - xi)) / (cosh th + b * th * sinh th)) 1 = 0 := by
  have hder : HasDerivAt (fun xi ↦ cosh (th * (1 - xi)) / (cosh th + b * th * sinh th)) _ 1 :=
    (((hasDerivAt_id' _).const_sub 1).const_mul th).cosh.div_const (cosh th + b * th * sinh th)
  rw [hder.deriv]
  norm_num

/-- The aggressor's far-end voltage in the one-pole approximation, V₁/V₀ = 1 − (exp(−t/τ) + exp(−t/(kτ)))/2, is zero at t = 0. -/
theorem one_pole_aggressor_voltage_starts_at_zero (a b Rr : ℝ) (ha : 0 < a) (hb : 0 < b) (hRr : 0 < Rr) :
    1 - (exp ((-0) / (Rr * a)) + exp ((-0) / ((1 + 2 * b / a) * Rr * a))) / 2 = 0 := by
  norm_num

/-- The victim's far-end voltage in the one-pole approximation, V₂/V₀ = (exp(−t/(kτ)) − exp(−t/τ))/2, is zero at t = 0. -/
theorem one_pole_victim_voltage_starts_at_zero (a b Rr : ℝ) (ha : 0 < a) (hb : 0 < b) (hRr : 0 < Rr) :
    (exp ((-0) / ((1 + 2 * b / a) * Rr * a)) - exp ((-0) / (Rr * a))) / 2 = 0 := by
  ring

end CrosstalkOfTwoCoupledRcWires
